import Mathlib

/-!
# A perturbed 2D oscillator: rotated coordinates and the cubic of a three-state model

A two-dimensional isotropic oscillator (ħ = m = ω = 1) with position coordinates x and y is perturbed by λV, where V = 3x² + 4xy and the strength λ is written lam. In the rotated coordinates X = (2x + y)/√5 and Y = (2y − x)/√5, V = 4X² − Y². A three-state model restricts the Hamiltonian to the states |n_X, n_Y⟩ = |2,0⟩ and |0,2⟩, both of unperturbed energy 3, and the ground state |0,0⟩. Write the energy as E = 3 − λ/2 + ε, so that, for the state arising from |0,2⟩, ε is the shift beyond first order. For λ > 0 the eigenvalue equations lead to ε³ + (2 − 12λ)ε² + (23λ²/2 − 20λ)ε + 5λ³ = 0; this cubic is taken as given. The first-order splitting between |2,0⟩ and |0,2⟩ is 10λ.
-/

open Real

namespace APerturbedDOscillatorRotatedCoordinates

/-- The rotated coordinates X = (2x + y)/√5 and Y = (2y − x)/√5 satisfy X² + Y² = x² + y², so the unperturbed oscillator potential has the same form in both coordinate systems. -/
theorem rotation_preserves_sum_of_squares (x y : ℝ) :
    ((2 * x + y) / √5) ^ 2 + ((2 * y - x) / √5) ^ 2 = x ^ 2 + y ^ 2 := by
  field_simp
  rw [Real.sq_sqrt (by positivity)]
  ring

/-- For λ > 0, the cubic of the three-state model takes the value −80λ³ at ε = 10λ. -/
theorem cubic_value_at_first_order_splitting (lam : ℝ) (hlam : 0 < lam) :
    (10 * lam) ^ 3 + (2 - 12 * lam) * (10 * lam) ^ 2 + (23 * lam ^ 2 / 2 - 20 * lam) * (10 * lam) + 5 * lam ^ 3 = (-80) * lam ^ 3 := by
  ring

end APerturbedDOscillatorRotatedCoordinates
